import Mathlib

/-!
# Dirichlet–Neumann iteration for heat conduction between two slabs

Two slabs in perfect contact conduct heat steadily, with adiabatic sides and cooled outer faces. In an interface temperature mode cos qx of amplitude th above ambient, the fluxes entering them are G1·th − s1 and G2·th − s2 (G1, G2 conductances; s1, s2 source fluxes). A Dirichlet–Neumann sweep gives slab 1 the temperature th, passes its flux to slab 2, and moves th toward the returned temperature with relaxation factor om, giving thnew; thinf balances the fluxes. ra and rb are the smallest and largest G1/G2 among the modes.

For a slab with thickness L, lateral and normal conductivities kx, kz and cooling coefficient h, u = qL√(kx/kz), B = hL/kz is the Biot number, y is distance from the interface divided by L, and g is the conductance times L/kz. ucsq is u² at the long-wave crossover.
-/

open Real

namespace DirichletNeumannIterationForHeatConduction

/-- One relaxed sweep multiplies the interface temperature error th − thinf by 1 − om(1 + G1/G2), where thinf = (s1 + s2)/(G1 + G2). -/
theorem sweep_multiplies_error_by_factor (G1 G2 s1 s2 om th thinf thnew : ℝ) (hG1 : 0 < G1) (hG2 : 0 < G2) (hs1 : 0 < s1)
    (hs2 : 0 < s2) (hom : 0 < om) (hth : 0 < th) (ethinf : thinf = (s1 + s2) / (G1 + G2))
    (ethnew : thnew = th + om * ((s2 - (G1 * th - s1)) / G2 - th)) :
    thnew - thinf = (1 - om * (1 + G1 / G2)) * (th - thinf) := by
  subst ethnew ethinf
  field_simp
  ring

/-- For plain iteration (relaxation factor 1), the derivative of the updated temperature with respect to th is −G1/G2. -/
theorem plain_sweep_slope_eq_neg_conductance_ratio (G1 G2 s1 s2 th : ℝ) (hG1 : 0 < G1) (hG2 : 0 < G2) (hs1 : 0 < s1) (hs2 : 0 < s2)
    (hth : 0 < th) :
    deriv (fun th ↦ th + 1 * ((s2 - (G1 * th - s1)) / G2 - th)) th = (-G1) / G2 := by
  have hder : HasDerivAt (fun th ↦ th + 1 * ((s2 - (G1 * th - s1)) / G2 - th)) _ th :=
    (hasDerivAt_id' _).fun_add (((((((hasDerivAt_id' _).const_mul G1).sub_const s1).const_sub s2).div_const G2).fun_sub (hasDerivAt_id' _)).const_mul 1)
  rw [hder.deriv]
  ring

/-- With relaxation factor 2·G2/(G1 + G2), the derivative of the updated temperature with respect to th is −1. -/
theorem sweep_slope_eq_neg_one_at_limiting_relaxation (G1 G2 s1 s2 th : ℝ) (hG1 : 0 < G1) (hG2 : 0 < G2) (hs1 : 0 < s1) (hs2 : 0 < s2)
    (hth : 0 < th) :
    deriv (fun th ↦ th + 2 * G2 / (G1 + G2) * ((s2 - (G1 * th - s1)) / G2 - th)) th = -1 := by
  have hder : HasDerivAt (fun th ↦ th + 2 * G2 / (G1 + G2) * ((s2 - (G1 * th - s1)) / G2 - th)) _ th :=
    (hasDerivAt_id' _).fun_add (((((((hasDerivAt_id' _).const_mul G1).sub_const s1).const_sub s2).div_const G2).fun_sub (hasDerivAt_id' _)).const_mul (2 * G2 / (G1 + G2)))
  rw [hder.deriv]
  field_simp
  ring

/-- With relaxation factor G2/(G1 + G2), one sweep takes the mode's temperature th to the flux-balance value thinf. -/
theorem ideal_relaxation_solves_mode_in_one_sweep (G1 G2 s1 s2 th thinf : ℝ) (hG1 : 0 < G1) (hG2 : 0 < G2) (hs1 : 0 < s1) (hs2 : 0 < s2)
    (hth : 0 < th) (ethinf : thinf = (s1 + s2) / (G1 + G2)) :
    th + G2 / (G1 + G2) * ((s2 - (G1 * th - s1)) / G2 - th) = thinf := by
  subst ethinf
  field_simp
  ring

/-- With C = (1 + rb)/(1 + ra), the expression (C − 1)/(C + 1) for the error factor at the best constant relaxation equals (rb − ra)/(2 + ra + rb). -/
theorem minimax_factor_in_terms_of_extreme_ratios (ra rb : ℝ) (hra : 0 < ra) (hrb : 0 < rb) :
    ((1 + rb) / (1 + ra) - 1) / ((1 + rb) / (1 + ra) + 1) = (rb - ra) / (2 + ra + rb) := by
  field_simp
  ring

/-- Exchanging the slabs' roles, so that the extreme ratios become 1/rb and 1/ra, turns the expression (rb − ra)/(2 + ra + rb) into (rb − ra)/(2·ra·rb + ra + rb). -/
theorem minimax_factor_after_exchanging_roles (ra rb : ℝ) (hra : 0 < ra) (hrb : 0 < rb) :
    (1 / ra - 1 / rb) / (2 + 1 / ra + 1 / rb) = (rb - ra) / (2 * ra * rb + ra + rb) := by
  field_simp
  ring

/-- The normalised temperature profile across a slab, f(y) = [u cosh(u(1 − y)) + B sinh(u(1 − y))]/(u cosh u + B sinh u), equals 1 at the interface y = 0. -/
theorem profile_eq_one_at_interface (u B : ℝ) (hu : 0 < u) (hB : 0 < B) :
    (u * cosh (u * (1 - 0)) + B * sinh (u * (1 - 0))) / (u * cosh u + B * sinh u) = 1 := by
  field_simp
  ring

/-- The temperature profile f satisfies the cooling condition −f′(1) = B·f(1) at the outer face. -/
theorem profile_satisfies_outer_cooling_condition (u B : ℝ) (hu : 0 < u) (hB : 0 < B) :
    -deriv (fun y ↦ (u * cosh (u * (1 - y)) + B * sinh (u * (1 - y))) / (u * cosh u + B * sinh u)) 1 = B * ((u * cosh (u * (1 - 1)) + B * sinh (u * (1 - 1))) / (u * cosh u + B * sinh u)) := by
  have hder : HasDerivAt (fun y ↦ (u * cosh (u * (1 - y)) + B * sinh (u * (1 - y))) / (u * cosh u + B * sinh u)) _ 1 :=
    (((((hasDerivAt_id' _).const_sub 1).const_mul u).cosh.const_mul u).fun_add ((((hasDerivAt_id' _).const_sub 1).const_mul u).sinh.const_mul B)).div_const (u * cosh u + B * sinh u)
  rw [hder.deriv]
  simp
  ring

/-- The negative slope −f′(0) of the temperature profile at the interface equals the dimensionless conductance g = u(B + u tanh u)/(u + B tanh u). -/
theorem neg_interface_slope_eq_conductance (u B g : ℝ) (hu : 0 < u) (hB : 0 < B) (eg : g = u * (B + u * tanh u) / (u + B * tanh u)) :
    -deriv (fun y ↦ (u * cosh (u * (1 - y)) + B * sinh (u * (1 - y))) / (u * cosh u + B * sinh u)) 0 = g := by
  subst eg
  have hder : HasDerivAt (fun y ↦ (u * cosh (u * (1 - y)) + B * sinh (u * (1 - y))) / (u * cosh u + B * sinh u)) _ 0 :=
    (((((hasDerivAt_id' _).const_sub 1).const_mul u).cosh.const_mul u).fun_add ((((hasDerivAt_id' _).const_sub 1).const_mul u).sinh.const_mul B)).div_const (u * cosh u + B * sinh u)
  rw [hder.deriv]
  simp only [Real.sinh_eq, Real.cosh_eq, Real.tanh_eq_sinh_div_cosh]
  field_simp
  ring

/-- The dimensionless conductance can be written as g = (B + u tanh u)/(1 + B·tanh(u)/u). -/
theorem conductance_in_tanh_over_u_form (u B g : ℝ) (hu : 0 < u) (hB : 0 < B) (eg : g = u * (B + u * tanh u) / (u + B * tanh u)) :
    g = (B + u * tanh u) / (1 + B * tanh u / u) := by
  subst eg
  field_simp

/-- The uniform mode's dimensionless conductance B/(1 + B), divided by ucsq = B(1 + B)/(1 + B + B²/3), equals (1 + B + B²/3)/(1 + B)². -/
theorem uniform_mode_conductance_div_crossover_sq (B ucsq : ℝ) (hB : 0 < B) (eucsq : ucsq = B * (1 + B) / (1 + B + B ^ 2 / 3)) :
    B / (1 + B) / ucsq = (1 + B + B ^ 2 / 3) / (1 + B) ^ 2 := by
  subst eucsq
  field_simp

/-- For an adiabatic outer face (B = 0), the dimensionless conductance reduces to u tanh u. -/
theorem conductance_with_adiabatic_outer_face (u : ℝ) (hu : 0 < u) (hne : u + 0 * tanh u ≠ 0) :
    u * (0 + u * tanh u) / (u + 0 * tanh u) = u * tanh u := by
  field_simp
  ring

end DirichletNeumannIterationForHeatConduction
